import Mathlib

/-!
# Zero and pole of the Maxwell Garnett permittivity for Drude metal spheres

Metal spheres with volume fraction p sit in a matrix. The relative permittivities are e for the metal and m for the matrix. In the Maxwell Garnett picture, the uniform field in each sphere is 3m/(e + 2m) times the mean matrix field. The effective permittivity is the volume average of D divided by that of ε₀E.

For the resonances, the metal is an undamped Drude gas, e = 1 − P²/ω², with plasma frequency P and angular frequency ω, and m is constant. The effective permittivity then has a zero at ω² = xL and a pole at ω² = xT. The denominators in these two squared frequencies are DL = 1 + 2p + 2(1 − p)m and DT = 1 − p + (2 + p)m.
-/

open Real

namespace ZeroAndPoleOfTheMaxwell

/-- The ratio of the averaged D to the averaged ε₀E, with the Maxwell Garnett field in the spheres, equals the closed mixing formula in e, m and p. Here e is real and positive. -/
theorem effective_permittivity_from_field_averages (e m p : ℝ) (he : 0 < e) (hm : 0 < m) (hp : 0 < p)
    (hne : p * 3 * m / (e + 2 * m) + 1 - p ≠ 0) (hne1 : (1 - p) * e + (2 + p) * m ≠ 0) :
    (p * e * 3 * m / (e + 2 * m) + (1 - p) * m) / (p * 3 * m / (e + 2 * m) + 1 - p) = m * ((1 + 2 * p) * e + 2 * (1 - p) * m) / ((1 - p) * e + (2 + p) * m) := by
  field_simp
  ring

/-- The squared frequency of the zero minus that of the pole equals 9pmP²/(DL·DT). -/
theorem zero_pole_squared_frequency_difference (m P p DL DT xL xT : ℝ) (hm : 0 < m) (hP : 0 < P) (hp : 0 < p) (hne : DL ≠ 0)
    (hne1 : DT ≠ 0) (hne2 : DL * DT ≠ 0) (eDL : DL = 1 + 2 * p + 2 * (1 - p) * m)
    (eDT : DT = 1 - p + (2 + p) * m) (exL : xL = P ^ 2 * (1 + 2 * p) / DL)
    (exT : xT = P ^ 2 * (1 - p) / DT) :
    xL - xT = 9 * p * m * P ^ 2 / (DL * DT) := by
  subst exT exL eDT eDL
  grind

/-- At metal volume fraction 1, the formula for the squared frequency of the zero gives the squared plasma frequency P². -/
theorem zero_at_plasma_frequency_for_full_metal (m P : ℝ) (hm : 0 < m) (hP : 0 < P) (hne : 1 + 2 * 1 + 2 * (1 - 1) * m ≠ 0) :
    P ^ 2 * (1 + 2 * 1) / (1 + 2 * 1 + 2 * (1 - 1) * m) = P ^ 2 := by
  ring

/-- At metal volume fraction 1, the formula for the squared frequency of the pole gives 0. -/
theorem pole_at_zero_frequency_for_full_metal (m P : ℝ) (hm : 0 < m) (hP : 0 < P) (hne : 1 - 1 + (2 + 1) * m ≠ 0) :
    P ^ 2 * (1 - 1) / (1 - 1 + (2 + 1) * m) = 0 := by
  ring

/-- With vacuum as the matrix (m = 1), the squared frequency of the zero is P²(1 + 2p)/3. -/
theorem zero_squared_frequency_in_vacuum_matrix (P p : ℝ) (hP : 0 < P) (hp : 0 < p) (hne : 1 + 2 * p + 2 * (1 - p) * 1 ≠ 0) :
    P ^ 2 * (1 + 2 * p) / (1 + 2 * p + 2 * (1 - p) * 1) = P ^ 2 * (1 + 2 * p) / 3 := by
  ring

/-- With vacuum as the matrix (m = 1), the squared frequency of the pole is P²(1 − p)/3. -/
theorem pole_squared_frequency_in_vacuum_matrix (P p : ℝ) (hP : 0 < P) (hp : 0 < p) (hne : 1 - p + (2 + p) * 1 ≠ 0) :
    P ^ 2 * (1 - p) / (1 - p + (2 + p) * 1) = P ^ 2 * (1 - p) / 3 := by
  ring

end ZeroAndPoleOfTheMaxwell
